import Mathlib

/-!
# Trap noise in a fast-switched MOSFET: sensitivity to the emission rate

A MOSFET is switched periodically between on and off, and a single trap captures and emits electrons at rates that depend on the phase. Switching is fast compared with these rates. cb and eb are the capture and emission rates averaged over a switching period, both positive. In this limit the trap is filled with probability cb/(cb + eb), its occupancy has the variance cb·eb/(cb + eb)², and its correlations decay at the total rate cb + eb. Well below the switching frequency, the drain-current noise has a Lorentzian spectrum. For a given current step and on-fraction, its low-frequency plateau is proportional to the variance divided by the total rate, and its tail above the corner frequency to the variance times the total rate. The derivatives are taken with respect to eb at fixed cb.
-/

open Real

namespace TrapNoiseInAFastSwitched

/-- The derivative of the trap's occupancy variance with respect to the mean emission rate is −p(1 − 2p)/(cb + eb), where p = cb/(cb + eb) is the probability that the trap is filled. -/
theorem deriv_occupancy_variance_wrt_emission_rate (cb eb : ℝ) (hcb : 0 < cb) (heb : 0 < eb) :
    deriv (fun eb ↦ cb * eb / (cb + eb) ^ 2) eb = (-cb) / (cb + eb) * (1 - 2 * cb / (cb + eb)) / (cb + eb) := by
  have hder : HasDerivAt (fun eb ↦ cb * eb / (cb + eb) ^ 2) _ eb :=
    ((hasDerivAt_id' _).const_mul cb).fun_div (((hasDerivAt_id' _).const_add cb).fun_pow 2) (by positivity)
  rw [hder.deriv]
  field_simp
  ring

/-- The variance divided by the total rate, which sets the low-frequency noise plateau, has the derivative cb(cb − 2eb)/(cb + eb)⁴ with respect to the mean emission rate. -/
theorem deriv_plateau_factor_wrt_emission_rate (cb eb : ℝ) (hcb : 0 < cb) (heb : 0 < eb) :
    deriv (fun eb ↦ cb * eb / (cb + eb) ^ 3) eb = cb * (cb - 2 * eb) / (cb + eb) ^ 4 := by
  have hder : HasDerivAt (fun eb ↦ cb * eb / (cb + eb) ^ 3) _ eb :=
    ((hasDerivAt_id' _).const_mul cb).fun_div (((hasDerivAt_id' _).const_add cb).fun_pow 3) (by positivity)
  rw [hder.deriv]
  field_simp
  ring

/-- The variance times the total rate, which sets the tail of the Lorentzian, has a derivative with respect to the mean emission rate equal to the square of the probability that the trap is filled. -/
theorem deriv_tail_factor_wrt_emission_rate (cb eb : ℝ) (hcb : 0 < cb) (heb : 0 < eb) :
    deriv (fun eb ↦ cb * eb / (cb + eb)) eb = (cb / (cb + eb)) ^ 2 := by
  have hder : HasDerivAt (fun eb ↦ cb * eb / (cb + eb)) _ eb :=
    ((hasDerivAt_id' _).const_mul cb).fun_div ((hasDerivAt_id' _).const_add cb) (by positivity)
  rw [hder.deriv]
  field_simp
  ring

end TrapNoiseInAFastSwitched
